import Mathlib

/-!
# Carrier compensation in a semimetal with a nonparabolic electron band

In an undoped semimetal at zero temperature, N_e electron ellipsoids and N_h hole ellipsoids overlap in energy by D, and the electron and hole densities are equal. The hole band is parabolic. The electron band follows the two-band Lax model, E(1 + s·E) = Σ pᵢ²/(2mᵢ), where E is measured upwards from the electron band edge and s is the inverse of the direct gap; s = 0 is the parabolic limit. The symbol a stands for (m_h/m_e)(N_h/N_e)^(2/3), where m_e and m_h are the geometric means of the three band-edge masses of one electron or hole ellipsoid. P0 = a·D/(1 + a) is the electron Fermi energy for parabolic bands, measured from the electron band edge.
-/

open Real

namespace CarrierCompensationInASemimetalWith

/-- The electron Fermi energy 2·P0/(1 + √(1 + 4·P0·s/(1 + a))) has the derivative −P0²/(1 + a) with respect to the inverse gap s at s = 0. -/
theorem deriv_electron_fermi_energy_at_zero_inverse_gap (a D P0 : ℝ) (ha : 0 < a) (hD : 0 < D)
    (hne : 1 + √(1 + 4 * (a * D / (1 + a)) * 0 / (1 + a)) ≠ 0) (eP0 : P0 = a * D / (1 + a)) :
    deriv (fun s ↦ 2 * (a * D / (1 + a)) / (1 + √(1 + 4 * (a * D / (1 + a)) * s / (1 + a)))) 0 = (-P0 ^ 2) / (1 + a) := by
  subst eP0
  have hder : HasDerivAt (fun s ↦ 2 * (a * D / (1 + a)) / (1 + √(1 + 4 * (a * D / (1 + a)) * s / (1 + a)))) _ 0 :=
    (hasDerivAt_const _ (2 * (a * D / (1 + a)))).fun_div ((((((hasDerivAt_id' _).const_mul (4 * (a * D / (1 + a)))).div_const (1 + a)).const_add 1).sqrt (by positivity)).const_add 1) (by positivity)
  rw [hder.deriv]
  simp
  ring

/-- With the Fermi energy held at P0, the factor (1 + P0·s)^(3/2) by which the electron density exceeds its parabolic value has the derivative 3·P0/2 with respect to the inverse gap s at s = 0. -/
theorem deriv_electron_density_factor_at_fixed_fermi_energy (a D P0 : ℝ) (ha : 0 < a) (hD : 0 < D) (eP0 : P0 = a * D / (1 + a)) :
    deriv (fun s ↦ (√(1 + a * D / (1 + a) * s)) ^ 3) 0 = 3 * P0 / 2 := by
  subst eP0
  have hder : HasDerivAt (fun s ↦ (√(1 + a * D / (1 + a) * s)) ^ 3) _ 0 :=
    ((((hasDerivAt_id' _).const_mul (a * D / (1 + a))).const_add 1).sqrt (by positivity)).fun_pow 3
  rw [hder.deriv]
  simp
  ring

end CarrierCompensationInASemimetalWith
